import Mathlib

/-!
# Thermal stress in a rigidly enclosed metal line and in a blanket film

An isotropic, linearly elastic metal is cooled from its stress-free temperature, either as a line bonded on all sides to a rigid enclosure or as a free-topped film on a rigid substrate. The mismatch strain e0 is the metal's linear expansion coefficient minus that of its surroundings, times the temperature drop. Ey is Young's modulus, nu Poisson's ratio, Kb the bulk modulus and Gs the shear modulus; zz is the film's elastic thickness strain, measured from the unstressed cooled metal. Tension is positive.

The following are taken as given. The hydrostatic line stress is Ey·e0/(1−2·nu) and the biaxial film stress is Ey·e0/(1−nu). The elastic free energy density is 9·Kb·e0²/2 in the line and Kb·(2·e0+zz)²/2 + 2·Gs·(e0−zz)²/3 in the film, where equilibrium minimises it over zz. Stress is the equilibrium energy density's derivative in e0, divided by the number of clamped directions.
-/

open Real

namespace ThermalStressInARigidlyEnclosed

/-- The ratio of line stress to film stress, (1−nu)/(1−2·nu), exceeds 1 by nu/(1−2·nu). -/
theorem stress_ratio_minus_one (nu : ℝ) (hnu : 0 < nu) (hne : 1 - 2 * nu ≠ 0) :
    (1 - nu) / (1 - 2 * nu) - 1 = nu / (1 - 2 * nu) := by
  grind

/-- The film's thickness compliance at fixed in-plane strain, (1+nu)(1−2·nu)/(Ey·(1−nu)), times a normal traction equal to the line stress gives (1+nu)·e0/(1−nu). This is the magnitude of the film's thinning strain relative to its surroundings. -/
theorem line_stress_traction_cancels_film_thinning (Ey e0 nu : ℝ) (hEy : 0 < Ey) (he0 : 0 < e0) (hnu : 0 < nu) (hne : Ey * (1 - nu) ≠ 0)
    (hne1 : 1 - 2 * nu ≠ 0) (hne2 : 1 - nu ≠ 0) :
    (1 + nu) * (1 - 2 * nu) * (Ey * e0 / (1 - 2 * nu)) / (Ey * (1 - nu)) = (1 + nu) * e0 / (1 - nu) := by
  grind

/-- The film stress plus nu/(1−nu) times the line stress, which is the in-plane response to pulling on the top with the line stress, equals the line stress. -/
theorem film_stress_plus_poisson_response_eq_line_stress (Ey e0 nu : ℝ) (hEy : 0 < Ey) (he0 : 0 < e0) (hnu : 0 < nu) (hne : 1 - nu ≠ 0)
    (hne1 : 1 - 2 * nu ≠ 0) :
    Ey * e0 / (1 - nu) + nu / (1 - nu) * Ey * e0 / (1 - 2 * nu) = Ey * e0 / (1 - 2 * nu) := by
  grind

/-- One third of the derivative of the line's energy density with respect to e0, which gives the line stress, equals 3·Kb·e0. -/
theorem line_stress_from_energy_derivative (e0 Kb : ℝ) (he0 : 0 < e0) (hKb : 0 < Kb) :
    deriv (fun e0 ↦ 9 * Kb * e0 ^ 2 / 2) e0 / 3 = 3 * Kb * e0 := by
  have hder : HasDerivAt (fun e0 ↦ 9 * Kb * e0 ^ 2 / 2) _ e0 :=
    (((hasDerivAt_id' _).fun_pow 2).const_mul (9 * Kb)).div_const 2
  rw [hder.deriv]
  ring

/-- The derivative of the film's energy density with respect to zz equals Kb·θ + 2·Gs·(zz − θ/3), where θ = 2·e0 + zz is the elastic dilation. This is Hooke's expression for the stress normal to the film. -/
theorem film_energy_derivative_eq_vertical_stress (e0 Kb Gs zz : ℝ) (he0 : 0 < e0) (hKb : 0 < Kb) (hGs : 0 < Gs) :
    deriv (fun zz ↦ Kb * (2 * e0 + zz) ^ 2 / 2 + 2 * Gs * (e0 - zz) ^ 2 / 3) zz = Kb * (2 * e0 + zz) + 2 * Gs * (zz - (2 * e0 + zz) / 3) := by
  have hder : HasDerivAt (fun zz ↦ Kb * (2 * e0 + zz) ^ 2 / 2 + 2 * Gs * (e0 - zz) ^ 2 / 3) _ zz :=
    (((((hasDerivAt_id' _).const_add (2 * e0)).fun_pow 2).const_mul Kb).div_const 2).fun_add (((((hasDerivAt_id' _).const_sub e0).fun_pow 2).const_mul (2 * Gs)).div_const 3)
  rw [hder.deriv]
  ring

/-- The elastic thickness strain zz = (4·Gs − 6·Kb)·e0/(3·Kb + 4·Gs) satisfies Kb·(2·e0 + zz) = 4·Gs·(e0 − zz)/3, the condition for the film's energy density to be stationary in zz. -/
theorem film_thickness_strain_satisfies_stationarity (e0 Kb Gs : ℝ) (he0 : 0 < e0) (hKb : 0 < Kb) (hGs : 0 < Gs) :
    Kb * (2 * e0 + (4 * Gs - 6 * Kb) * e0 / (3 * Kb + 4 * Gs)) = 4 * Gs * (e0 - (4 * Gs - 6 * Kb) * e0 / (3 * Kb + 4 * Gs)) / 3 := by
  field_simp
  ring

/-- At the stationary value of zz, the film's elastic dilation 2·e0 + zz equals 12·Gs·e0/(3·Kb + 4·Gs). -/
theorem film_dilation_at_stationary_strain (e0 Kb Gs : ℝ) (he0 : 0 < e0) (hKb : 0 < Kb) (hGs : 0 < Gs) :
    2 * e0 + (4 * Gs - 6 * Kb) * e0 / (3 * Kb + 4 * Gs) = 12 * Gs * e0 / (3 * Kb + 4 * Gs) := by
  field_simp
  ring

/-- At the stationary value of zz, the difference e0 − zz between the film's in-plane and thickness elastic strains equals 9·Kb·e0/(3·Kb + 4·Gs). -/
theorem film_strain_difference_at_stationary_strain (e0 Kb Gs : ℝ) (he0 : 0 < e0) (hKb : 0 < Kb) (hGs : 0 < Gs) :
    e0 - (4 * Gs - 6 * Kb) * e0 / (3 * Kb + 4 * Gs) = 9 * Kb * e0 / (3 * Kb + 4 * Gs) := by
  field_simp
  ring

/-- At the stationary value of zz, the volume and shape terms of the film's energy density add up to 18·Kb·Gs·e0²/(3·Kb + 4·Gs). -/
theorem film_energy_at_stationary_strain (e0 Kb Gs : ℝ) (he0 : 0 < e0) (hKb : 0 < Kb) (hGs : 0 < Gs) :
    Kb * (2 * e0 + (4 * Gs - 6 * Kb) * e0 / (3 * Kb + 4 * Gs)) ^ 2 / 2 + 2 * Gs * (e0 - (4 * Gs - 6 * Kb) * e0 / (3 * Kb + 4 * Gs)) ^ 2 / 3 = 18 * Kb * Gs * e0 ^ 2 / (3 * Kb + 4 * Gs) := by
  field_simp
  ring

/-- Half the derivative of the film's equilibrium energy density with respect to e0, which gives the film stress, equals 18·Kb·Gs·e0/(3·Kb + 4·Gs). -/
theorem film_stress_from_energy_derivative (e0 Kb Gs : ℝ) (he0 : 0 < e0) (hKb : 0 < Kb) (hGs : 0 < Gs) :
    deriv (fun e0 ↦ 18 * Kb * Gs * e0 ^ 2 / (3 * Kb + 4 * Gs)) e0 / 2 = 18 * Kb * Gs * e0 / (3 * Kb + 4 * Gs) := by
  have hder : HasDerivAt (fun e0 ↦ 18 * Kb * Gs * e0 ^ 2 / (3 * Kb + 4 * Gs)) _ e0 :=
    (((hasDerivAt_id' _).fun_pow 2).const_mul (18 * Kb * Gs)).div_const (3 * Kb + 4 * Gs)
  rw [hder.deriv]
  ring

/-- The line stress 3·Kb·e0 divided by the film stress 18·Kb·Gs·e0/(3·Kb + 4·Gs) equals (3·Kb + 4·Gs)/(6·Gs), whatever the positive mismatch strain. -/
theorem line_to_film_stress_ratio (e0 Kb Gs : ℝ) (he0 : 0 < e0) (hKb : 0 < Kb) (hGs : 0 < Gs) :
    3 * Kb * e0 / (18 * Kb * Gs * e0 / (3 * Kb + 4 * Gs)) = (3 * Kb + 4 * Gs) / (6 * Gs) := by
  field_simp
  ring

/-- The line's energy density divided by the film's equilibrium energy density equals 1 + 3·Kb/(4·Gs). -/
theorem line_to_film_energy_ratio (e0 Kb Gs : ℝ) (he0 : 0 < e0) (hKb : 0 < Kb) (hGs : 0 < Gs) :
    9 * Kb * e0 ^ 2 / 2 / (18 * Kb * Gs * e0 ^ 2 / (3 * Kb + 4 * Gs)) = 1 + 3 * Kb / (4 * Gs) := by
  field_simp
  ring

end ThermalStressInARigidlyEnclosed
